import Mathlib

/-!
# Ion motion in an oscillating plasma sheath: algebra of the rates of change

A positive ion of mass M and charge e starts from rest at the plasma edge, x = 0, and crosses a collisionless sheath of fixed width s to an electrode at x = s. The potential relative to the plasma edge is −V(t)(x/s)^(4/3), where V(t) > 0 oscillates about its mean V̄. Time T is counted from entry in units of the crossing time at constant voltage V̄, which is 3s√(M/(2eV̄)).

In the theorems, y = (x/s)^(1/3) is the scaled position, w = dy/dT its rate of change, acc = dw/dT, and p = V(t)/V̄ the instantaneous voltage divided by its mean. The equation of motion enters as the hypothesis acc = 2(p − w²)/y. The derivatives enter already expanded by the product and chain rules.
-/

open Real

namespace IonMotionInAnOscillatingPlasma

/-- By the equation of motion, the expanded T-derivative of y⁴w², the ion's kinetic energy in units of eV̄, equals 4y³wp, the scaled power delivered by the field. -/
theorem kinetic_energy_rate_eq_scaled_power (y w p acc : ℝ) (hy : 0 < y) (hw : 0 < w) (hp : 0 < p) (eacc : acc = 2 * (p - w ^ 2) / y) :
    4 * y ^ 3 * w ^ 3 + 2 * y ^ 4 * w * acc = 4 * y ^ 3 * w * p := by
  subst eacc
  field_simp
  ring

/-- By the equation of motion, the expanded T-derivative of 4y³w, the factor that multiplies the voltage ratio p in the scaled power, equals 4y²w² + 8y²p. -/
theorem deriv_four_y_cubed_w_eq (y w p acc : ℝ) (hy : 0 < y) (hw : 0 < w) (hp : 0 < p) (eacc : acc = 2 * (p - w ^ 2) / y) :
    12 * y ^ 2 * w ^ 2 + 4 * y ^ 3 * acc = 4 * y ^ 2 * w ^ 2 + 8 * y ^ 2 * p := by
  subst eacc
  field_simp
  ring

/-- By the equation of motion, the expanded T-derivative of y²w² equals 4ywp − 2yw³, an expression without the acceleration and without division by y. -/
theorem deriv_y_sq_w_sq_eq (y w p acc : ℝ) (hy : 0 < y) (hw : 0 < w) (hp : 0 < p) (eacc : acc = 2 * (p - w ^ 2) / y) :
    2 * y * w ^ 3 + 2 * y ^ 2 * w * acc = 4 * y * w * p - 2 * y * w ^ 3 := by
  subst eacc
  field_simp
  ring

end IonMotionInAnOscillatingPlasma
